import Mathlib

/-!
# Product partial pressures in silicon etching: two products and a clearing film

Silicon is etched in a well-mixed chamber. The volatile products are ideal gases at constant temperature T, with the surface as their only source and pumping as their only sink.

Two products: a fraction ff of the removed silicon leaves as SiF₄, the rest as Si₂F₆, with effective pumping speeds sa and sb. Here kk = k_B·T·Nₛ·R·A, with Boltzmann constant k_B, silicon atom density Nₛ, etch rate R and open area A. The steady partial pressures are ff·kk/sa and (1 − ff)·kk/(2·sb).

Clearing film, one product: from time tt = 0 the open area falls linearly to zero over the duration th, at constant etch rate. The response time ta is chamber volume divided by effective pumping speed, and yy is the partial pressure divided by its initial steady value. During clearing, the product balance is ta·d(yy)/d(tt) + yy = 1 − tt/th.
-/

open Real

namespace ProductPartialPressuresInSiliconEtching

/-- The steady partial pressures of SiF₄ and Si₂F₆, each multiplied by its pumping speed and its number of silicon atoms per molecule, add up to kk, independently of the fraction ff. -/
theorem silicon_weighted_outflow_independent_of_product_split (ff kk sa sb : ℝ) (hff : 0 < ff) (hkk : 0 < kk) (hsa : 0 < sa) (hsb : 0 < sb) :
    sa * (ff * kk / sa) + 2 * sb * ((1 - ff) * kk / (2 * sb)) = kk := by
  field_simp
  ring

/-- For tt > 0, the relative pressure yy = 1 − tt/th + (ta/th)·(1 − exp(−tt/ta)) satisfies ta·d(yy)/d(tt) + yy = 1 − tt/th, the balance equation for a linearly shrinking open area. -/
theorem clearing_signal_satisfies_product_balance (tt ta th yy : ℝ) (htt : 0 < tt) (hta : 0 < ta) (hth : 0 < th)
    (eyy : yy = 1 - tt / th + ta / th * (1 - exp ((-tt) / ta))) :
    ta * deriv (fun tt ↦ 1 - tt / th + ta / th * (1 - exp ((-tt) / ta))) tt + yy = 1 - tt / th := by
  subst eyy
  have hder : HasDerivAt (fun tt ↦ 1 - tt / th + ta / th * (1 - exp ((-tt) / ta))) _ tt :=
    (((hasDerivAt_id' _).div_const th).const_sub 1).fun_add ((((hasDerivAt_id' _).fun_neg.div_const ta).exp.const_sub 1).const_mul (ta / th))
  rw [hder.deriv]
  field_simp
  ring

/-- At tt = 0, the relative pressure 1 − tt/th + (ta/th)·(1 − exp(−tt/ta)) equals 1, its steady value before clearing begins. -/
theorem clearing_signal_starts_at_steady_value (ta th : ℝ) (hta : 0 < ta) (hth : 0 < th) :
    1 - 0 / th + ta / th * (1 - exp ((-0) / ta)) = 1 := by
  norm_num

end ProductPartialPressuresInSiliconEtching
